import Mathlib

/-!
# Strength of removing an electron from a shell beyond half filling

Assume pure LS coupling, single configurations and unchanged radial orbitals. W is the strength of removing one electron from a term (S, L) of lᴺ, leaving (S′, L′); g = (2S+1)(2L+1), and g′ likewise. By particle–hole conjugation, W is g′/g times the conjugate removal strength. Counting spin-down electrons gives the total strength to higher-spin parents, (N/2 − S)(2S+2)/(2S+1). These relations are taken as premises.

In the first theorem x is L′ of a d⁵ quartet reached from d⁶ ⁵D (Fe²⁺): g′ = 4(2x+1), g = 25, and the conjugate strength is 5/4. The reference strength, for d⁶ ⁵D → d⁵ ⁶S, is 6/5.

In the second, x is the shell's orbital angular momentum l, with N = 2x+2, S = L = x, S′ = x + 1/2, L′ = 0 and conjugate strength 2x+1. Both theorems treat x as a positive real number.
-/

open Real

namespace StrengthOfRemovingAnElectronFrom

/-- The strength that conjugation gives for d⁶ ⁵D → d⁵ quartet with L′ = x, divided by the strength 6/5 for reaching ⁶S, equals (2x+1)/6. -/
theorem quartet_strength_relative_to_sextet (x : ℝ) (hx : 0 < x) :
    4 * (2 * x + 1) / 25 * (5 / 4) / (6 / 5) = (2 * x + 1) / 6 := by
  ring

/-- For removing the one electron beyond a half-filled shell with l = x, leaving the half-filled term of highest spin, the expression for the strength from conjugation (left) equals the one from counting spin-down electrons (right). -/
theorem conjugation_strength_eq_spin_down_counting_strength (x : ℝ) (hx : 0 < x) :
    (2 * (x + 1 / 2) + 1) / (2 * x + 1) ^ 2 * (2 * x + 1) = ((2 * x + 2) / 2 - x) * (2 * x + 2) / (2 * x + 1) := by
  field_simp
  ring

end StrengthOfRemovingAnElectronFrom
